import Mathlib

/-!
# Dopant dose with charge transfer in a plasma sheath

Ions cross a steady planar sheath to a biased wafer. At fixed collected charge, the dose is proportional to ν/(1 + Γ), with ν dopant atoms delivered and Γ electrons emitted per entering ion. Without collisions, ν = n0 and Γ = g0. Charge transfer with the gas adds the first-order changes n1 and g1; z scales all transfer probabilities, giving ν = n0 + z·n1 and Γ = g0 + z·g1.

For H₂⁺ and AsH₃⁺ ions in uniform hydrogen and arsine, x is the distance from the sheath edge divided by the fixed sheath width, and y0 is the AsH₃⁺ fraction of the ion flux at the edge. The coefficients k1 (H₂⁺ on AsH₃) and k2 (AsH₃⁺ on H₂) each equal target gas density × energy-independent charge-transfer cross-section × sheath width.
-/

open Real

namespace DopantDoseWithChargeTransferIn

/-- For positive n0, n1, g0 and g1, the ratio of the dose to its collisionless value at the same collected charge has derivative n1/n0 − g1/(1 + g0) with respect to z at z = 0: a dopant term minus an electron-emission term. -/
theorem first_order_relative_dose_correction (n0 n1 g0 g1 : ℝ) (hn0 : 0 < n0) (hn1 : 0 < n1) (hg0 : 0 < g0) (hg1 : 0 < g1)
    (hne : 1 + g0 + 0 * g1 ≠ 0) :
    deriv (fun z ↦ (n0 + z * n1) / (1 + g0 + z * g1) / (n0 / (1 + g0))) 0 = n1 / n0 - g1 / (1 + g0) := by
  have hder : HasDerivAt (fun z ↦ (n0 + z * n1) / (1 + g0 + z * g1) / (n0 / (1 + g0))) _ 0 :=
    ((((hasDerivAt_id' _).mul_const n1).const_add n0).fun_div (((hasDerivAt_id' _).mul_const g1).const_add (1 + g0)) (by positivity)).div_const (n0 / (1 + g0))
  rw [hder.deriv]
  field_simp
  ring

/-- For positive x, k1, k2 and y0, the AsH₃⁺ flux fraction y(x) = k1/(k1 + k2) + (y0 − k1/(k1 + k2))·exp(−(k1 + k2)·x) satisfies the charge-transfer rate equation dy/dx = k1·(1 − y) − k2·y. -/
theorem arsine_ion_flux_fraction_satisfies_rate_equation (x k1 k2 y0 : ℝ) (hx : 0 < x) (hk1 : 0 < k1) (hk2 : 0 < k2) (hy0 : 0 < y0) :
    deriv (fun x ↦ k1 / (k1 + k2) + (y0 - k1 / (k1 + k2)) * exp ((-(k1 + k2)) * x)) x = k1 * (1 - (k1 / (k1 + k2) + (y0 - k1 / (k1 + k2)) * exp ((-(k1 + k2)) * x))) - k2 * (k1 / (k1 + k2) + (y0 - k1 / (k1 + k2)) * exp ((-(k1 + k2)) * x)) := by
  have hder : HasDerivAt (fun x ↦ k1 / (k1 + k2) + (y0 - k1 / (k1 + k2)) * exp ((-(k1 + k2)) * x)) _ x :=
    (((hasDerivAt_id' _).const_mul (-(k1 + k2))).exp.const_mul (y0 - k1 / (k1 + k2))).const_add (k1 / (k1 + k2))
  rw [hder.deriv]
  field_simp
  ring

end DopantDoseWithChargeTransferIn
